import Mathlib

/-!
# Laser-induced colour centres under constant and pulsed light

Sites of fixed density P in a solid are either colour centres (electrons bound at anion vacancies) or precursors of them. Light of intensity J turns precursors into centres by two-photon absorption at the rate a·J² per precursor. One-photon absorption turns centres back at the rate b·J per centre, and thermal recovery does so at the rate k per centre, in light and dark.

Under constant illumination from time t = 0, starting without centres, Ct is the density of centres at time t, Cs is its saturated value, and G = a·J² + b·J + k is the rate constant of the approach to saturation. For pulsed light, J is the intensity within a rectangular pulse, tau the pulse duration and T the repetition period, with darkness between pulses.
-/

open Real

namespace LaserInducedColourCentresUnderConstant

/-- The time derivative of the centre density Cs·(1 − exp(−G·t)) equals the creation rate from the remaining precursors minus the loss rate by bleaching and thermal recovery. -/
theorem centre_density_satisfies_rate_equation (P a b k J t G Cs Ct : ℝ) (hP : 0 < P) (ha : 0 < a) (hb : 0 < b) (hk : 0 < k)
    (hJ : 0 < J) (ht : 0 < t) (eG : G = a * J ^ 2 + b * J + k) (eCs : Cs = P * a * J ^ 2 / G)
    (eCt : Ct = Cs * (1 - exp ((-G) * t))) :
    deriv (fun t ↦ P * a * J ^ 2 / (a * J ^ 2 + b * J + k) * (1 - exp ((-(a * J ^ 2 + b * J + k)) * t))) t = a * J ^ 2 * (P - Ct) - (b * J + k) * Ct := by
  subst eCt eCs eG
  have hder : HasDerivAt (fun t ↦ P * a * J ^ 2 / (a * J ^ 2 + b * J + k) * (1 - exp ((-(a * J ^ 2 + b * J + k)) * t))) _ t :=
    (((hasDerivAt_id' _).const_mul (-(a * J ^ 2 + b * J + k))).exp.const_sub 1).const_mul (P * a * J ^ 2 / (a * J ^ 2 + b * J + k))
  rw [hder.deriv]
  field_simp
  ring

/-- The expression for the centre density under constant illumination is zero at t = 0. -/
theorem centre_density_zero_at_start (P a b k J : ℝ) (hP : 0 < P) (ha : 0 < a) (hb : 0 < b) (hk : 0 < k) (hJ : 0 < J) :
    P * a * J ^ 2 / (a * J ^ 2 + b * J + k) * (1 - exp ((-(a * J ^ 2 + b * J + k)) * 0)) = 0 := by
  norm_num

/-- The ratio of the site density to the saturated centre density is 1 plus a term in 1/J with coefficient b/a and a term in 1/J² with coefficient k/a. -/
theorem site_density_div_saturated_density (P a b k J G Cs : ℝ) (hP : 0 < P) (ha : 0 < a) (hb : 0 < b) (hk : 0 < k) (hJ : 0 < J)
    (eG : G = a * J ^ 2 + b * J + k) (eCs : Cs = P * a * J ^ 2 / G) :
    P / Cs = 1 + b / (a * J) + k / (a * J ^ 2) := by
  subst eCs eG
  field_simp

/-- The decay exponent of one period, G·tau for the pulse plus k·(T − tau) for the dark interval, equals T times an averaged rate. In this rate, creation and bleaching are weighted by the duty factor tau/T, while thermal recovery enters in full. -/
theorem pulse_period_exponent_eq_period_mul_averaged_rate (a b k J tau T G : ℝ) (ha : 0 < a) (hb : 0 < b) (hk : 0 < k) (hJ : 0 < J)
    (htau : 0 < tau) (hT : 0 < T) (eG : G = a * J ^ 2 + b * J + k) :
    G * tau + k * (T - tau) = T * (a * J ^ 2 * tau / T + b * J * tau / T + k) := by
  subst eG
  field_simp
  ring

end LaserInducedColourCentresUnderConstant
